import Mathlib

/-!
# The period-3 dressing chain and the Painlevé IV equation

Darboux transformations link the operators Lⱼ = −D² + fⱼ² + fⱼ′ + λⱼ, with D and primes denoting d/dx and λⱼ constant. For a period-3 chain, the sums g₁ = f₁ + f₂, g₂ = f₂ + f₃, g₃ = f₃ + f₁ obey g₁′ = g₁(g₃ − g₂) + α₁ and its cyclic versions, where αⱼ = λⱼ − λⱼ₊₁. This symmetric Painlevé IV system is the premise.

At one point x, g1, g2, g3 are the values of gⱼ and G1, G2, G3 their x-derivatives; b1, b2, b3 are the αⱼ. The gⱼ and αⱼ are assumed positive. Further, al is α = α₁ + α₂ + α₃; p1, p2 are f₁, f₂ and dp1, dp2 their x-derivatives; ax is g₁ + g₂ + g₃, which equals αx for a suitable origin; gpp is g₁″, formed by the chain rule.
-/

open Real

namespace ThePeriodDressingChainAndThe

/-- In the symmetric Painlevé IV system, the three derivatives add up to a constant: g₁′ + g₂′ + g₃′ = α. -/
theorem sum_of_g_derivatives_eq_alpha (g1 g2 g3 b1 b2 b3 G1 G2 G3 al : ℝ) (hg1 : 0 < g1) (hg2 : 0 < g2) (hg3 : 0 < g3)
    (hb1 : 0 < b1) (hb2 : 0 < b2) (hb3 : 0 < b3) (eG1 : G1 = g1 * (g3 - g2) + b1)
    (eG2 : G2 = g2 * (g1 - g3) + b2) (eG3 : G3 = g3 * (g2 - g1) + b3)
    (eal : al = b1 + b2 + b3) :
    G1 + G2 + G3 = al := by
  subst eal eG3 eG2 eG1
  ring

/-- If the gⱼ obey the symmetric system, then f₁ = (g₁ + g₃ − g₂)/2 and f₂ = (g₁ + g₂ − g₃)/2, with derivatives formed likewise from the gⱼ′, satisfy the dressing chain equation f₁² − f₁′ + α₁ = f₂² + f₂′. -/
theorem symmetric_system_gives_first_dressing_chain_equation (g1 g2 g3 b1 b2 b3 G1 G2 G3 dp1 dp2 p1 p2 : ℝ) (hg1 : 0 < g1) (hg2 : 0 < g2)
    (hg3 : 0 < g3) (hb1 : 0 < b1) (hb2 : 0 < b2) (hb3 : 0 < b3)
    (eG1 : G1 = g1 * (g3 - g2) + b1) (eG2 : G2 = g2 * (g1 - g3) + b2)
    (eG3 : G3 = g3 * (g2 - g1) + b3) (edp1 : dp1 = (G1 + G3 - G2) / 2)
    (edp2 : dp2 = (G1 + G2 - G3) / 2) (ep1 : p1 = (g1 + g3 - g2) / 2)
    (ep2 : p2 = (g1 + g2 - g3) / 2) :
    p1 ^ 2 - dp1 + b1 = p2 ^ 2 + dp2 := by
  subst ep2 ep1 edp2 edp1 eG3 eG2 eG1
  ring

/-- Differentiating g₁′ = g₁(g₃ − g₂) + α₁ along the symmetric system gives g₁″ = g₁′²/(2g₁) + (3/2)g₁³ − 2αx·g₁² + ((αx)²/2 + α₃ − α₂)g₁ − α₁²/(2g₁), where αx stands for g₁ + g₂ + g₃. -/
theorem g1_satisfies_second_order_painleve_iv_equation (g1 g2 g3 b1 b2 b3 G1 ax G2 G3 gpp : ℝ) (hg1 : 0 < g1) (hg2 : 0 < g2) (hg3 : 0 < g3)
    (hb1 : 0 < b1) (hb2 : 0 < b2) (hb3 : 0 < b3) (eG1 : G1 = g1 * (g3 - g2) + b1)
    (eax : ax = g1 + g2 + g3) (eG2 : G2 = g2 * (g1 - g3) + b2)
    (eG3 : G3 = g3 * (g2 - g1) + b3)
    (egpp : gpp = deriv (fun g1 ↦ g1 * (g3 - g2) + b1) g1 * G1 + deriv (fun g2 ↦ g1 * (g3 - g2) + b1) g2 * G2 + deriv (fun g3 ↦ g1 * (g3 - g2) + b1) g3 * G3) :
    gpp = G1 ^ 2 / (2 * g1) + 3 / 2 * g1 ^ 3 - 2 * ax * g1 ^ 2 + (ax ^ 2 / 2 + b3 - b2) * g1 - b1 ^ 2 / (2 * g1) := by
  subst egpp eG3 eG2 eax eG1
  have hder1 : HasDerivAt (fun g1 ↦ g1 * (g3 - g2) + b1) _ g1 :=
    ((hasDerivAt_id' _).mul_const (g3 - g2)).add_const b1
  have hder2 : HasDerivAt (fun g2 ↦ g1 * (g3 - g2) + b1) _ g2 :=
    (((hasDerivAt_id' _).const_sub g3).const_mul g1).add_const b1
  have hder3 : HasDerivAt (fun g3 ↦ g1 * (g3 - g2) + b1) _ g3 :=
    (((hasDerivAt_id' _).sub_const g2).const_mul g1).add_const b1
  rw [hder1.deriv, hder2.deriv, hder3.deriv]
  field_simp
  ring

end ThePeriodDressingChainAndThe
